import Mathlib

/-!
# Backflow energy of a density mode in the electron gas

A Slater–Jastrow state with backflow describes the three-dimensional gas of N electrons, in the random-phase approximation without shell effects (atomic units). Each wave vector k carries one density mode, with moments mⱼ = 2Σεʲ⁺¹/(Nk²) summed over particle–hole energies ε. The formulas for energies and moments are taken as given.

Here eb is ε̄=1/m₋₁, ga is γ=m₁−ε̄, sg is σ²=m₂−m₁², and wq is the plasma frequency ωₚ. Om is Ω=k²/(2S), with S the structure factor; cc is the backflow strength c, cop its optimal value. Tk is the mode's kinetic energy above the Fermi sea, TB its backflow part, and ωₚ²/(4Ω) the potential energy.

Where x=k/k_F appears, the Fermi wave number k_F is 1. Kd and Kx are the direct and exchange terms in m₁=2(Kd−Kx), m2 is m₂, and m1a and ea are m₁ and ε̄ for x<2.
-/

open Real

namespace BackflowEnergyOfADensityMode

/-- Without backflow (c = 0), the kinetic plus potential energy of a mode has zero derivative with respect to Ω at Ω = √(ωₚ² + ε̄²). -/
theorem slater_jastrow_energy_stationary (eb ga sg wq : ℝ) (heb : 0 < eb) (hga : 0 < ga) (hsg : 0 < sg) (hwq : 0 < wq) :
    1 + deriv (fun Om ↦ (Om - eb - 0 * ga) ^ 2 / (4 * Om) + 0 ^ 2 * ga / 4 + 0 ^ 2 * sg / (4 * Om) + wq ^ 2 / (4 * Om)) (√(wq ^ 2 + eb ^ 2)) = 1 := by
  have hder : HasDerivAt (fun Om ↦ (Om - eb - 0 * ga) ^ 2 / (4 * Om) + 0 ^ 2 * ga / 4 + 0 ^ 2 * sg / (4 * Om) + wq ^ 2 / (4 * Om)) _ (√(wq ^ 2 + eb ^ 2)) :=
    (((((((hasDerivAt_id' _).sub_const eb).sub_const (0 * ga)).fun_pow 2).fun_div ((hasDerivAt_id' _).const_mul 4) (by positivity)).add_const (0 ^ 2 * ga / 4)).fun_add ((hasDerivAt_const _ (0 ^ 2 * sg)).fun_div ((hasDerivAt_id' _).const_mul 4) (by positivity))).fun_add ((hasDerivAt_const _ (wq ^ 2)).fun_div ((hasDerivAt_id' _).const_mul 4) (by positivity))
  rw [hder.deriv]
  grind

/-- Switching on backflow of strength c at fixed Ω changes the kinetic energy of a mode by −(2c − c²)γ/4 + (2cγε̄ + c²(γ² + σ²))/(4Ω). -/
theorem kinetic_energy_change_from_backflow (cc Om eb ga sg TB Tk : ℝ) (hcc : 0 < cc) (hOm : 0 < Om) (heb : 0 < eb) (hga : 0 < ga)
    (hsg : 0 < sg)
    (eTB : TB = (-(2 * cc - cc ^ 2)) * ga / 4 + (2 * cc * ga * eb + cc ^ 2 * (ga ^ 2 + sg)) / (4 * Om))
    (eTk : Tk = (Om - eb - cc * ga) ^ 2 / (4 * Om) + cc ^ 2 * ga / 4 + cc ^ 2 * sg / (4 * Om)) :
    Tk - ((Om - eb - 0 * ga) ^ 2 / (4 * Om) + 0 ^ 2 * ga / 4 + 0 ^ 2 * sg / (4 * Om)) = TB := by
  subst eTk eTB
  field_simp
  ring

/-- At the strength c = γ(Ω − ε̄)/(γΩ + γ² + σ²), the backflow energy of a mode equals −cγ(Ω − ε̄)/(4Ω). -/
theorem backflow_energy_at_optimal_strength (Om eb ga sg cop : ℝ) (hOm : 0 < Om) (heb : 0 < eb) (hga : 0 < ga) (hsg : 0 < sg)
    (ecop : cop = ga * (Om - eb) / (ga * Om + ga ^ 2 + sg)) :
    (-(2 * cop - cop ^ 2)) * ga / 4 + (2 * cop * ga * eb + cop ^ 2 * (ga ^ 2 + sg)) / (4 * Om) = (-cop) * ga * (Om - eb) / (4 * Om) := by
  subst ecop
  field_simp
  ring

/-- The expression ε̄ = x/(3/2 − x²/8) equals x²/(2S₀), where S₀ = 3x/4 − x³/16 is the free structure factor for k < 2k_F. -/
theorem mean_pair_energy_from_free_structure_factor (x ea : ℝ) (hx : 0 < x) (hne : 3 / 2 - x ^ 2 / 8 ≠ 0)
    (hne1 : 2 * (3 * x / 4 - x ^ 3 / 16) ≠ 0) (eea : ea = x / (3 / 2 - x ^ 2 / 8)) :
    ea = x ^ 2 / (2 * (3 * x / 4 - x ^ 3 / 16)) := by
  subst eea
  grind

/-- With the direct term Kd = 1/5 + x²/4 and the exchange term Kx = (1 − x/2)⁴(1 + x/8)/5 for k < 2k_F, the first moment 2(Kd − Kx) equals 3x/4 + x³/8 − x⁵/320. -/
theorem first_moment_from_direct_and_exchange_terms (x Kd Kx m1a : ℝ) (hx : 0 < x) (eKd : Kd = 1 / 5 + x ^ 2 / 4)
    (eKx : Kx = (1 - x / 2) ^ 4 * (1 + x / 8) / 5)
    (em1a : m1a = 3 * x / 4 + x ^ 3 / 8 - x ^ 5 / 320) :
    m1a = 2 * (Kd - Kx) := by
  subst em1a eKx eKd
  ring

/-- The strength c = γ(Ω − ε̄)/(γΩ + γ² + σ²) satisfies 1 − c = (ε̄ + γ + σ²/γ)/(Ω + γ + σ²/γ). -/
theorem one_minus_optimal_backflow_strength (Om eb ga sg cop : ℝ) (hOm : 0 < Om) (heb : 0 < eb) (hga : 0 < ga) (hsg : 0 < sg)
    (ecop : cop = ga * (Om - eb) / (ga * Om + ga ^ 2 + sg)) :
    1 - cop = (eb + ga + sg / ga) / (Om + ga + sg / ga) := by
  subst ecop
  field_simp
  ring

/-- With the values m₁ = 2Kd and ε̄ = x²/2 for k > 2k_F, the difference γ = m₁ − ε̄ equals 2/5. -/
theorem gamma_constant_above_twice_fermi_wave_number (x Kd : ℝ) (hx : 0 < x) (eKd : Kd = 1 / 5 + x ^ 2 / 4) :
    2 * Kd - x ^ 2 / 2 = 2 / 5 := by
  subst eKd
  ring

/-- With the values γ = 2/5 and m₁ = 2Kd for k > 2k_F, and with m₂ = 3x²/5 + x⁴/4, the sum γ² + σ² = γ² + m₂ − m₁² equals x²/5. -/
theorem gamma_sq_plus_sigma_sq_above_twice_fermi_wave_number (x Kd m2 : ℝ) (hx : 0 < x) (eKd : Kd = 1 / 5 + x ^ 2 / 4)
    (em2 : m2 = 3 * x ^ 2 / 5 + x ^ 4 / 4) :
    (2 / 5) ^ 2 + m2 - 4 * Kd ^ 2 = x ^ 2 / 5 := by
  subst em2 eKd
  ring

end BackflowEnergyOfADensityMode
